import Mathlib

/-!
# Energy landscape of the hard-axis null state of an Fe island

A uniformly magnetised ellipsoidal Fe island (magnetisation Ms·m, |m|=1) has zero-field energy density ku·my² + kk·mz² + kb·(mx²my²+my²mz²+mz²mx²). Here ku and kk are the in-plane and out-of-plane shape anisotropy constants, and kb is the cubic one. An in-plane field B adds −Ms·B·m. With azimuth θ from the easy axis x, s=sin²θ and w=mz². The bit states lie along ±x. The null state, along y, is metastable for kb>ku.

In the completed square, z=cosθ. In the slope theorem, kk instead means kb+ku with z=sinθ (clock field along y), or kb−ku with z=cosθ (tipping field along x). In the stray-field theorems, B lies along x, z is the constant √((kb−ku)/(6kb)), eta=cosθ/z and hh=B/Btip. The tipping threshold Btip obeys Ms·Btip=8·kb·z³.
-/

open Real

namespace EnergyLandscapeOfTheHardAxis

/-- Tilting the magnetisation out of the plane at fixed azimuth changes the zero-field energy density by w·[kk − ku·s + kb(1−w) − kb(2−w)·s(1−s)]. -/
theorem energy_change_on_tilting_out_of_plane (ku kb kk w s : ℝ) (hku : 0 < ku) (hkb : 0 < kb) (hkk : 0 < kk) (hw : 0 < w) (hs : 0 < s) :
    ku * (1 - w) * s + kk * w + kb * ((1 - w) ^ 2 * s * (1 - s) + (1 - w) * s * w + w * (1 - w) * (1 - s)) - (ku * s + kb * s * (1 - s)) = w * (kk - ku * s + kb * (1 - w) - kb * (2 - w) * s * (1 - s)) := by
  ring

/-- The zero-field in-plane energy density ku + (kb−ku)z² − kb·z⁴, with z = cosθ > 0, equals ku + (kb−ku)²/(4kb) minus kb times the square of z² − (kb−ku)/(2kb). -/
theorem in_plane_energy_completed_square (ku kb z : ℝ) (hku : 0 < ku) (hkb : 0 < kb) (hz : 0 < z) :
    ku + (kb - ku) * z ^ 2 - kb * z ^ 4 = ku + (kb - ku) ^ 2 / (4 * kb) - kb * (z ^ 2 - (kb - ku) / (2 * kb)) ^ 2 := by
  field_simp
  ring

/-- Adding the null-state energy density ku to (kb−ku)²/(4kb) gives (kb+ku)²/(4kb). For kb > ku these two fractions are the barriers per volume seen from the null state and from a bit state, respectively. -/
theorem null_barrier_plus_null_energy_eq_bit_barrier (ku kb : ℝ) (hku : 0 < ku) (hkb : 0 < kb) :
    (kb - ku) ^ 2 / (4 * kb) + ku = (kb + ku) ^ 2 / (4 * kb) := by
  field_simp
  ring

/-- At the threshold point z = √(kk/(6kb)), the derivative with respect to z of the anisotropy energy density kk·z² − kb·z⁴ equals 8·kb·z³. -/
theorem anisotropy_energy_slope_at_threshold_point (kb kk : ℝ) (hkb : 0 < kb) (hkk : 0 < kk) :
    deriv (fun z ↦ kk * z ^ 2 - kb * z ^ 4) (√(kk / (6 * kb))) = 8 * kb * (√(kk / (6 * kb))) ^ 3 := by
  have hder : HasDerivAt (fun z ↦ kk * z ^ 2 - kb * z ^ 4) _ (√(kk / (6 * kb))) :=
    (((hasDerivAt_id' _).fun_pow 2).const_mul kk).fun_sub (((hasDerivAt_id' _).fun_pow 4).const_mul kb)
  rw [hder.deriv]
  grind

/-- Written with kb−ku = 6·kb·z², cosθ = eta·z and Ms·B = 8·hh·kb·z³, the in-plane energy density in a field along x, without its constant ku, equals kb·z⁴ times the reduced energy 6·eta² − eta⁴ − 8·hh·eta. -/
theorem stray_field_energy_in_reduced_variables (eta hh kb z : ℝ) (hkb : 0 < kb) (hz : 0 < z) :
    6 * kb * z ^ 2 * (eta * z) ^ 2 - kb * (eta * z) ^ 4 - hh * 8 * kb * z ^ 3 * (eta * z) = kb * z ^ 4 * (6 * eta ^ 2 - eta ^ 4 - 8 * hh * eta) := by
  ring

/-- When the field is eliminated by the stationarity condition 2·hh = 3·eta − eta³, the reduced energy 6·eta² − eta⁴ − 8·hh·eta becomes 3·((eta²−1)² − 1). -/
theorem stray_field_reduced_energy_at_stationary_point (eta : ℝ) :
    6 * eta ^ 2 - eta ^ 4 - 4 * (3 * eta - eta ^ 3) * eta = 3 * ((eta ^ 2 - 1) ^ 2 - 1) := by
  ring

end EnergyLandscapeOfTheHardAxis
